import Mathlib

/-!
# Linear range of a split photodiode under unequal illumination

The two initially empty halves of a split photodiode, each of capacity Qs, receive the fractions (1±a)/2 of the photocharge Q; a is the imbalance. Charge is continuous and noiseless, and the capacities are sharp. Once the bright half is full, a fixed fraction eta of its excess spills into the dim half until that fills; the rest drains away. The exposure is x = Q/(2Qs), and the signal is the total stored charge divided by 2Qs. The bright half fills at x1 = 1/(1+a), the dim half at x2 = 1/(1−b), where b = a(1−eta)/(1+eta). Between these thresholds, on the middle branch, the dim half holds qd = (1−a)x + eta((1+a)x−1) in units of Qs, and the signal is smid = x − (1−eta)((1+a)x−1)/2. The relative deficit is 1 − signal/x.
-/

open Real

namespace LinearRangeOfASplitPhotodiode

/-- At the exposure x2 = 1/(1 − b), with b ≠ 1, the dim half's charge from direct light and spill equals 1 in units of Qs, its capacity. -/
theorem dim_half_is_full_at_x2 (a eta b x2 : ℝ) (ha : 0 < a) (heta : 0 < eta) (hne : 1 - b ≠ 0)
    (eb : b = a * (1 - eta) / (1 + eta)) (ex2 : x2 = 1 / (1 - b)) :
    (1 - a) * x2 + eta * ((1 + a) * x2 - 1) = 1 := by
  subst ex2 eb
  grind

/-- The full bright half and the dim half's charge qd together give the signal (1 + qd)/2 = x − (1 − eta)((1 + a)x − 1)/2. -/
theorem sum_of_halves_gives_middle_branch_signal (a eta x qd smid : ℝ) (ha : 0 < a) (heta : 0 < eta) (hx : 0 < x)
    (eqd : qd = (1 - a) * x + eta * ((1 + a) * x - 1))
    (esmid : smid = x - (1 - eta) * ((1 + a) * x - 1) / 2) :
    (1 + qd) / 2 = smid := by
  subst esmid eqd
  ring

/-- At x1 = 1/(1 + a), where the bright half fills, the middle-branch signal equals the linear value x1. -/
theorem middle_branch_meets_linear_signal_at_x1 (a eta x1 : ℝ) (ha : 0 < a) (heta : 0 < eta) (ex1 : x1 = 1 / (1 + a)) :
    x1 - (1 - eta) * ((1 + a) * x1 - 1) / 2 = x1 := by
  subst ex1
  field_simp
  ring

/-- At x2 = 1/(1 − b), with b ≠ 1, the middle-branch signal equals the saturation value 1. -/
theorem middle_branch_reaches_saturation_at_x2 (a eta b x2 : ℝ) (ha : 0 < a) (heta : 0 < eta) (hne : 1 - b ≠ 0)
    (eb : b = a * (1 - eta) / (1 + eta)) (ex2 : x2 = 1 / (1 - b)) :
    x2 - (1 - eta) * ((1 + a) * x2 - 1) / 2 = 1 := by
  subst ex2 eb
  grind

/-- With complete spilling, eta = 1, the middle-branch signal equals the exposure x. -/
theorem middle_branch_is_linear_for_complete_spilling (a x : ℝ) (ha : 0 < a) (hx : 0 < x) :
    x - (1 - 1) * ((1 + a) * x - 1) / 2 = x := by
  ring

/-- With pure draining, eta = 0, and a ≠ 1, the dim half's filling threshold x2 equals 1/(1 − a). -/
theorem dim_half_threshold_without_spilling (a : ℝ) (ha : 0 < a) (hne : 1 - a * (1 - 0) / (1 + 0) ≠ 0) (hne1 : 1 - a ≠ 0) :
    1 / (1 - a * (1 - 0) / (1 + 0)) = 1 / (1 - a) := by
  ring

/-- For a ≠ 1, the derivative of the threshold x2 with respect to the spill fraction eta, at eta = 0, is −2a/(1 − a)². -/
theorem dim_half_threshold_slope_at_zero_spilling (a : ℝ) (ha : 0 < a) (hne : 1 - a * (1 - 0) / (1 + 0) ≠ 0) (hne1 : (1 - a) ^ 2 ≠ 0) :
    deriv (fun eta ↦ 1 / (1 - a * (1 - eta) / (1 + eta))) 0 = (-2) * a / (1 - a) ^ 2 := by
  have hder : HasDerivAt (fun eta ↦ 1 / (1 - a * (1 - eta) / (1 + eta))) _ 0 :=
    (hasDerivAt_const _ 1).fun_div (((((hasDerivAt_id' _).const_sub 1).const_mul a).fun_div ((hasDerivAt_id' _).const_add 1) (by positivity)).const_sub 1) (by positivity)
  rw [hder.deriv]
  ring

/-- With complete spilling, eta = 1, the dim half's filling threshold x2 equals 1, which corresponds to the photocharge 2Qs. -/
theorem dim_half_threshold_for_complete_spilling (a : ℝ) (ha : 0 < a) (hne : 1 - a * (1 - 1) / (1 + 1) ≠ 0) :
    1 / (1 - a * (1 - 1) / (1 + 1)) = 1 := by
  ring

/-- The derivative of the threshold x2 with respect to the spill fraction eta, at eta = 1, is −a/2. -/
theorem dim_half_threshold_slope_at_complete_spilling (a : ℝ) (ha : 0 < a) (hne : 1 - a * (1 - 1) / (1 + 1) ≠ 0) :
    deriv (fun eta ↦ 1 / (1 - a * (1 - eta) / (1 + eta))) 1 = (-a) / 2 := by
  have hder : HasDerivAt (fun eta ↦ 1 / (1 - a * (1 - eta) / (1 + eta))) _ 1 :=
    (hasDerivAt_const _ 1).fun_div (((((hasDerivAt_id' _).const_sub 1).const_mul a).fun_div ((hasDerivAt_id' _).const_add 1) (by positivity)).const_sub 1) (by positivity)
  rw [hder.deriv]
  ring

/-- On the middle branch, the derivative of the dim half's charge with respect to the exposure x is the sum of 1 − a, from direct light, and eta(1 + a), from spill. -/
theorem dim_half_filling_rate (a eta x : ℝ) (ha : 0 < a) (heta : 0 < eta) (hx : 0 < x) :
    deriv (fun x ↦ (1 - a) * x + eta * ((1 + a) * x - 1)) x = 1 - a + eta * (1 + a) := by
  have hder : HasDerivAt (fun x ↦ (1 - a) * x + eta * ((1 + a) * x - 1)) _ x :=
    ((hasDerivAt_id' _).const_mul (1 - a)).fun_add ((((hasDerivAt_id' _).const_mul (1 + a)).sub_const 1).const_mul eta)
  rw [hder.deriv]
  ring

/-- On the middle branch, the relative deficit 1 − smid/x equals (1 − eta)(1 + a − 1/x)/2. -/
theorem relative_deficit_on_middle_branch (a eta x smid : ℝ) (ha : 0 < a) (heta : 0 < eta) (hx : 0 < x)
    (esmid : smid = x - (1 - eta) * ((1 + a) * x - 1) / 2) :
    1 - smid / x = (1 - eta) * (1 + a - 1 / x) / 2 := by
  subst esmid
  field_simp
  ring

/-- At x2 = 1/(1 − b), with b ≠ 1, the relative deficit of the middle-branch signal equals b = a(1 − eta)/(1 + eta). -/
theorem relative_deficit_at_x2_equals_b (a eta b x2 : ℝ) (ha : 0 < a) (heta : 0 < eta) (hne : 1 - b ≠ 0) (hne1 : x2 ≠ 0)
    (eb : b = a * (1 - eta) / (1 + eta)) (ex2 : x2 = 1 / (1 - b)) :
    1 - (x2 - (1 - eta) * ((1 + a) * x2 - 1) / 2) / x2 = b := by
  subst ex2 eb
  grind

end LinearRangeOfASplitPhotodiode
